import Mathlib

/-!
# Silicon oxide growing and dissolving in a peroxide solution

A flat oxide film of thickness x lies on silicon in a solution that both oxidises the silicon and dissolves the oxide. The oxidant concentration at the outer face of the oxide is fixed. Oxidant crosses the film with diffusivity Ds in a steady profile and reacts at the silicon at a rate per area of ks times the concentration there. ci is this interface concentration divided by that at the outer face. sg is the outer-face concentration divided by the number of oxidant molecules used per volume of oxide formed, so the oxide grows at the speed ks·sg·ci. In the thickness equation dx/dt = Bs/(2x + As) − Rs, Bs stands for 2·Ds·sg, As for 2·Ds/ks, and Rs is the speed at which the oxide dissolves, independent of x. Growth and dissolution balance at the thickness (Bs/Rs − As)/2.
-/

open Real

namespace SiliconOxideGrowingAndDissolvingIn

/-- With the interface concentration ratio ci = 1/(1 + ks·x/Ds), the oxidant flux through the oxide equals the rate of reaction at the silicon, both divided by the outer-face concentration. -/
theorem diffusive_flux_eq_reaction_rate (x Ds ks ci : ℝ) (hx : 0 < x) (hDs : 0 < Ds) (hks : 0 < ks)
    (eci : ci = 1 / (1 + ks * x / Ds)) :
    Ds * (1 - ci) / x = ks * ci := by
  subst eci
  field_simp
  ring

/-- With the same ci, the oxide growth speed ks·sg·ci equals 2·Ds·sg/(2x + 2·Ds/ks). -/
theorem growth_speed_eq_linear_parabolic_form (x Ds ks sg ci : ℝ) (hx : 0 < x) (hDs : 0 < Ds) (hks : 0 < ks) (hsg : 0 < sg)
    (eci : ci = 1 / (1 + ks * x / Ds)) :
    ks * sg * ci = 2 * Ds * sg / (2 * x + 2 * Ds / ks) := by
  subst eci
  field_simp
  ring

/-- The derivative of the net growth speed Bs/(2x + As) − Rs with respect to the thickness x, taken at the steady thickness (Bs/Rs − As)/2, is −2·Rs²/Bs. -/
theorem deriv_net_growth_speed_at_steady_thickness (Rs Bs As : ℝ) (hRs : 0 < Rs) (hBs : 0 < Bs) (hAs : 0 < As)
    (hne : 2 * ((Bs / Rs - As) / 2) + As ≠ 0) :
    deriv (fun x ↦ Bs / (2 * x + As) - Rs) ((Bs / Rs - As) / 2) = (-2) * Rs ^ 2 / Bs := by
  have hder : HasDerivAt (fun x ↦ Bs / (2 * x + As) - Rs) _ ((Bs / Rs - As) / 2) :=
    ((hasDerivAt_const _ Bs).fun_div (((hasDerivAt_id' _).const_mul 2).add_const As) (by positivity)).sub_const Rs
  rw [hder.deriv]
  grind

end SiliconOxideGrowingAndDissolvingIn
